import Mathlib

/-!
# Carbon activity and the carbon step at a steel joint

Steel holds interstitial carbon, x1 atoms per metal atom, and a substitutional solute that makes up the fraction x2 of the metal atoms. At constant temperature the logarithm of the carbon activity is ln x1 + a11·x1 + a12·x2, up to a constant. The coefficients a11 (carbon–carbon) and a12 (carbon–solute) are positive here, so the solute is one that raises the carbon activity.

The last theorem concerns a joint of two semi-infinite steels that differ in x2, with the solute immobile. Both start at carbon content x0, carbon has the same constant diffusivity in both, and carbon–carbon interaction is neglected (a11 = 0). With s > 0 the natural logarithm of the ratio of the carbon contents at the two faces of the joint, richer to poorer, these contents are 2·x0/(1 + exp(−s)) and 2·x0/(1 + exp(s)).
-/

open Real

namespace CarbonActivityAndTheCarbonStep

/-- The thermodynamic factor of carbon, x1 times the derivative of the logarithmic carbon activity with respect to x1, equals 1 + a11·x1. -/
theorem carbon_thermodynamic_factor (x1 x2 a11 a12 : ℝ) (hx1 : 0 < x1) (hx2 : 0 < x2) (ha11 : 0 < a11) (ha12 : 0 < a12) :
    x1 * deriv (fun x1 ↦ log x1 + a11 * x1 + a12 * x2) x1 = 1 + a11 * x1 := by
  have hder : HasDerivAt (fun x1 ↦ log x1 + a11 * x1 + a12 * x2) _ x1 :=
    (((hasDerivAt_id' _).log (by positivity)).fun_add ((hasDerivAt_id' _).const_mul a11)).add_const (a12 * x2)
  rw [hder.deriv]
  field_simp

/-- The derivative of the logarithmic carbon activity with respect to the solute fraction x2, divided by its derivative with respect to the carbon content x1, equals a12·x1/(1 + a11·x1). -/
theorem carbon_activity_derivative_ratio (x1 x2 a11 a12 : ℝ) (hx1 : 0 < x1) (hx2 : 0 < x2) (ha11 : 0 < a11) (ha12 : 0 < a12)
    (hne : deriv (fun x1 ↦ log x1 + a11 * x1 + a12 * x2) x1 ≠ 0) :
    deriv (fun x2 ↦ log x1 + a11 * x1 + a12 * x2) x2 / deriv (fun x1 ↦ log x1 + a11 * x1 + a12 * x2) x1 = a12 * x1 / (1 + a11 * x1) := by
  have hder1 : HasDerivAt (fun x2 ↦ log x1 + a11 * x1 + a12 * x2) _ x2 :=
    ((hasDerivAt_id' _).const_mul a12).const_add (log x1 + a11 * x1)
  have hder2 : HasDerivAt (fun x1 ↦ log x1 + a11 * x1 + a12 * x2) _ x1 :=
    (((hasDerivAt_id' _).log (by positivity)).fun_add ((hasDerivAt_id' _).const_mul a11)).add_const (a12 * x2)
  rw [hder1.deriv, hder2.deriv]
  field_simp

/-- The carbon contents at the two faces of the joint, 2·x0/(1 + exp(−s)) and 2·x0/(1 + exp(s)), add up to twice the initial content x0. -/
theorem face_carbon_contents_sum_to_twice_initial (x0 s : ℝ) (hx0 : 0 < x0) (hs : 0 < s) :
    2 * x0 / (1 + exp (-s)) + 2 * x0 / (1 + exp s) = 2 * x0 := by
  simp only [Real.exp_add, Real.exp_sub, Real.exp_neg]
  field_simp
  ring

end CarbonActivityAndTheCarbonStep
